import Mathlib

/-!
# Ozone survival length in a heated flow tube

Ozone in excess oxygen flows through a hot tube at uniform temperature and pressure, in plug flow without wall losses. Three reactions are kept: O3 + M → O2 + O + M, its reverse, and O + O3 → 2 O2. Their rate coefficients are Ke·kbs, kbs and ks, so Ke is the dissociation coefficient divided by the recombination coefficient.

The number densities are cz for O3 at a given position, c0 for O3 at the inlet, oa for O atoms, o2 for O2 and ms for all gas. The gas speed is us. The length ls is the distance at which half of the ozone is left when exchange between O, O2 and O3 is fast.

lp is the same length for an ideal gas at pressure Pp, with phi molecules fed per second, th the Boltzmann constant times temperature, ar the tube cross-section, and r2 and r3 the feed mole fractions of O2 and O3.
-/

open Real

namespace OzoneSurvivalLengthInAHeated

/-- When the net reaction rates of ozone and atomic oxygen are added, dissociation and recombination cancel. What remains is minus twice the rate of O + O3 → 2 O2. -/
theorem sum_of_ozone_and_atom_rates_eq_neg_two_mul_destruction_rate (o2 ks Ke cz kbs ms oa : ℝ) (ho2 : 0 < o2) (hks : 0 < ks) (hKe : 0 < Ke) (hcz : 0 < cz)
    (hkbs : 0 < kbs) (hms : 0 < ms) (hoa : 0 < oa) :
    (-Ke) * kbs * ms * cz + kbs * ms * oa * o2 - ks * oa * cz + (Ke * kbs * ms * cz - kbs * ms * oa * o2 - ks * oa * cz) = (-2) * ks * oa * cz := by
  ring

/-- The gas speed divided by the half-survival length, relative to the recombination rate of a free atom, is twice the product of two ratios. These are the atom's rate of destroying ozone at the inlet density over its recombination rate, and Ke over the O2 density. -/
theorem transport_to_recombination_ratio_eq_two_mul_control_numbers (us o2 ks Ke c0 kbs ms ls : ℝ) (hus : 0 < us) (ho2 : 0 < o2) (hks : 0 < ks)
    (hKe : 0 < Ke) (hc0 : 0 < c0) (hkbs : 0 < kbs) (hms : 0 < ms)
    (els : ls = us * o2 / (2 * ks * Ke * c0)) :
    us / (ls * kbs * ms * o2) = 2 * (ks * c0 / (kbs * ms * o2)) * Ke / o2 := by
  subst els
  field_simp

/-- With gas speed and densities expressed through the molecular feed rate, pressure, temperature and mole fractions, the half-survival length is phi·th·r2 / (2·ks·Ke·ar·r3·Pp). -/
theorem half_survival_length_at_fixed_molecular_flow (ks Ke Pp phi th ar r2 r3 lp : ℝ) (hks : 0 < ks) (hKe : 0 < Ke) (hPp : 0 < Pp)
    (hphi : 0 < phi) (hth : 0 < th) (har : 0 < ar) (hr2 : 0 < r2) (hr3 : 0 < r3)
    (elp : lp = phi * th / (ar * Pp) * (r2 * Pp / th) / (2 * ks * Ke * (r3 * Pp / th))) :
    lp = phi * th * r2 / (2 * ks * Ke * ar * r3 * Pp) := by
  subst elp
  field_simp

/-- The pressure times the derivative of the half-survival length with respect to pressure equals minus that length. The molecular feed rate, temperature, cross-section, mole fractions and coefficients are held fixed. -/
theorem pressure_mul_deriv_half_survival_length_eq_neg_length (ks Ke Pp phi th ar r2 r3 lp : ℝ) (hks : 0 < ks) (hKe : 0 < Ke) (hPp : 0 < Pp)
    (hphi : 0 < phi) (hth : 0 < th) (har : 0 < ar) (hr2 : 0 < r2) (hr3 : 0 < r3)
    (elp : lp = phi * th / (ar * Pp) * (r2 * Pp / th) / (2 * ks * Ke * (r3 * Pp / th))) :
    Pp * deriv (fun Pp ↦ phi * th / (ar * Pp) * (r2 * Pp / th) / (2 * ks * Ke * (r3 * Pp / th))) Pp = -lp := by
  subst elp
  have hder : HasDerivAt (fun Pp ↦ phi * th / (ar * Pp) * (r2 * Pp / th) / (2 * ks * Ke * (r3 * Pp / th))) _ Pp :=
    (((hasDerivAt_const _ (phi * th)).fun_div ((hasDerivAt_id' _).const_mul ar) (by positivity)).fun_mul (((hasDerivAt_id' _).const_mul r2).div_const th)).fun_div ((((hasDerivAt_id' _).const_mul r3).div_const th).const_mul (2 * ks * Ke)) (by positivity)
  rw [hder.deriv]
  field_simp
  ring

end OzoneSurvivalLengthInAHeated
